import Mathlib

/-!
# Gaps between a contact and two gates: edge errors, correlation and variance of the smaller gap

A contact of nominal width xW sits nominally at the origin, midway between two gates of pitch xp and nominal length xL. The facing gate edges, nominally at ∓(xp−xL)/2, are displaced by xa (left gate) and xb (right gate), and the contact centre by the overlay error xd, all positive to the right. The error xu is the excess of the full contact width over xW. Gaps are signed lengths.

The four errors are independent with zero mean. The standard deviations are so for xd, sw for xu, and sg for each of xa and xb. The theorems are algebraic steps that take these expressions as given: each gap has variance S² = so² + sw²/4 + sg², the gaps have correlation coefficient r = (sw²/4 − so²)/S², and for Gaussian errors the smaller gap has variance S²(1 − (1−r)/π).
-/

open Real

namespace GapsBetweenAContactAndTwo

/-- The left gap, the position of the contact's left edge minus that of the facing gate edge, equals the nominal gap (xp − xL − xW)/2 plus the error terms xd − xu/2 − xa. -/
theorem left_gap_eq_nominal_gap_plus_errors (xp xL xW xd xu xa : ℝ) :
    xd - (xW + xu) / 2 - ((-(xp - xL)) / 2 + xa) = (xp - xL - xW) / 2 + xd - xu / 2 - xa := by
  ring

/-- The right gap, the position of the facing gate edge minus that of the contact's right edge, equals the nominal gap (xp − xL − xW)/2 plus the error terms −xd − xu/2 + xb. -/
theorem right_gap_eq_nominal_gap_plus_errors (xp xL xW xd xu xb : ℝ) :
    (xp - xL) / 2 + xb - (xd + (xW + xu) / 2) = (xp - xL - xW) / 2 - xd - xu / 2 + xb := by
  ring

/-- For positive standard deviations, the gap variance S² times 1 − r equals 2so² + sg², which does not contain the width variance. -/
theorem gap_variance_mul_one_sub_correlation (so sw sg : ℝ) (hso : 0 < so) (hsw : 0 < sw) (hsg : 0 < sg) :
    (so ^ 2 + sw ^ 2 / 4 + sg ^ 2) * (1 - (sw ^ 2 / 4 - so ^ 2) / (so ^ 2 + sw ^ 2 / 4 + sg ^ 2)) = 2 * so ^ 2 + sg ^ 2 := by
  field_simp
  ring

/-- For positive standard deviations, the gap variance S² times 1 + r equals sw²/2 + sg², which does not contain the overlay variance. -/
theorem gap_variance_mul_one_add_correlation (so sw sg : ℝ) (hso : 0 < so) (hsw : 0 < sw) (hsg : 0 < sg) :
    (so ^ 2 + sw ^ 2 / 4 + sg ^ 2) * (1 + (sw ^ 2 / 4 - so ^ 2) / (so ^ 2 + sw ^ 2 / 4 + sg ^ 2)) = sw ^ 2 / 2 + sg ^ 2 := by
  field_simp
  ring

/-- For positive standard deviations, the expression S²(1 − (1 − r)/π) for the variance of the smaller gap equals the sum of a width term sw²/4, an overlay term (1 − 2/π)so² and a gate-edge term (1 − 1/π)sg². -/
theorem smaller_gap_variance_formula_in_error_variances (so sw sg : ℝ) (hso : 0 < so) (hsw : 0 < sw) (hsg : 0 < sg) :
    (so ^ 2 + sw ^ 2 / 4 + sg ^ 2) * (1 - (1 - (sw ^ 2 / 4 - so ^ 2) / (so ^ 2 + sw ^ 2 / 4 + sg ^ 2)) / π) = sw ^ 2 / 4 + (1 - 2 / π) * so ^ 2 + (1 - 1 / π) * sg ^ 2 := by
  field_simp
  ring

end GapsBetweenAContactAndTwo
